import Mathlib

/-!
# Steady current of a copper electrode with a Cu⁺ intermediate

A copper electrode in a Cu²⁺ solution exchanges charge in two steps, Cu ⇌ Cu⁺ + e⁻ (step 1) and Cu⁺ ⇌ Cu²⁺ + e⁻ (step 2). Metal and solution have fixed activities at the surface. Cu⁺ is in a steady state, enters and leaves only through the two steps, and its ions leave independently of each other.

J1 and J2 are the exchange current densities of steps 1 and 2, each counted with its own single electron. a1 and a2 are the anodic transfer coefficients; the cathodic ones are 1 − a1 and 1 − a2. u = Fη/(RT) is the dimensionless overpotential, with η measured from the equilibrium potential of Cu/Cu²⁺. jg is the total current density, positive for dissolution. X1 is the probability that a Cu⁺ ion goes on to Cu²⁺ instead of returning to the metal.
-/

open Real

namespace SteadyCurrentOfACopperElectrode

/-- At equilibrium, the derivative of the total current density with respect to u is 4 / (1/J1 + 1/J2). It does not depend on the transfer coefficients. -/
theorem deriv_current_density_at_equilibrium (J1 J2 a1 a2 : ℝ) (hJ1 : 0 < J1) (hJ2 : 0 < J2) (ha1 : 0 < a1) (ha2 : 0 < a2) :
    deriv (fun u ↦ 2 * (exp ((a1 + a2) * u) - exp ((-(2 - a1 - a2)) * u)) / (exp (a2 * u) / J1 + exp ((-(1 - a1)) * u) / J2)) 0 = 4 / (1 / J1 + 1 / J2) := by
  have hder : HasDerivAt (fun u ↦ 2 * (exp ((a1 + a2) * u) - exp ((-(2 - a1 - a2)) * u)) / (exp (a2 * u) / J1 + exp ((-(1 - a1)) * u) / J2)) _ 0 :=
    ((((hasDerivAt_id' _).const_mul (a1 + a2)).exp.fun_sub ((hasDerivAt_id' _).const_mul (-(2 - a1 - a2))).exp).const_mul 2).fun_div ((((hasDerivAt_id' _).const_mul a2).exp.div_const J1).fun_add (((hasDerivAt_id' _).const_mul (-(1 - a1))).exp.div_const J2)) (by positivity)
  rw [hder.deriv]
  field_simp
  ring

/-- The steady-state amount of Cu⁺, divided by its amount at equilibrium, has the derivative (J1 − J2) / (J1 + J2) with respect to u at u = 0. -/
theorem deriv_relative_intermediate_amount_at_equilibrium (J1 J2 a1 a2 : ℝ) (hJ1 : 0 < J1) (hJ2 : 0 < J2) (ha1 : 0 < a1) (ha2 : 0 < a2) :
    deriv (fun u ↦ (J1 * exp (a1 * u) + J2 * exp ((-(1 - a2)) * u)) / (J1 * exp ((-(1 - a1)) * u) + J2 * exp (a2 * u))) 0 = (J1 - J2) / (J1 + J2) := by
  have hder : HasDerivAt (fun u ↦ (J1 * exp (a1 * u) + J2 * exp ((-(1 - a2)) * u)) / (J1 * exp ((-(1 - a1)) * u) + J2 * exp (a2 * u))) _ 0 :=
    ((((hasDerivAt_id' _).const_mul a1).exp.const_mul J1).fun_add (((hasDerivAt_id' _).const_mul (-(1 - a2))).exp.const_mul J2)).fun_div ((((hasDerivAt_id' _).const_mul (-(1 - a1))).exp.const_mul J1).fun_add (((hasDerivAt_id' _).const_mul a2).exp.const_mul J2)) (by positivity)
  rw [hder.deriv]
  field_simp
  ring

/-- The derivative of the total current density with respect to J1, at fixed u and J2, multiplied by J1, equals the current density times the probability X1. -/
theorem exchange_current_mul_deriv_current_eq_probability_mul_current (J1 J2 a1 a2 u X1 jg : ℝ) (hJ1 : 0 < J1) (hJ2 : 0 < J2) (ha1 : 0 < a1) (ha2 : 0 < a2)
    (eX1 : X1 = exp (a2 * u) / J1 / (exp (a2 * u) / J1 + exp ((-(1 - a1)) * u) / J2))
    (ejg : jg = 2 * (exp ((a1 + a2) * u) - exp ((-(2 - a1 - a2)) * u)) / (exp (a2 * u) / J1 + exp ((-(1 - a1)) * u) / J2)) :
    J1 * deriv (fun J1 ↦ 2 * (exp ((a1 + a2) * u) - exp ((-(2 - a1 - a2)) * u)) / (exp (a2 * u) / J1 + exp ((-(1 - a1)) * u) / J2)) J1 = X1 * jg := by
  subst ejg eX1
  have hder : HasDerivAt (fun J1 ↦ 2 * (exp ((a1 + a2) * u) - exp ((-(2 - a1 - a2)) * u)) / (exp (a2 * u) / J1 + exp ((-(1 - a1)) * u) / J2)) _ J1 :=
    (hasDerivAt_const _ (2 * (exp ((a1 + a2) * u) - exp ((-(2 - a1 - a2)) * u)))).fun_div (((hasDerivAt_const _ (exp (a2 * u))).fun_div (hasDerivAt_id' _) (by positivity)).add_const (exp ((-(1 - a1)) * u) / J2)) (by positivity)
  rw [hder.deriv]
  field_simp
  ring

end SteadyCurrentOfACopperElectrode
